import Mathlib

/-!
# Purging HCl from a pod with sorbing walls: local equilibrium and two decay times

A well-mixed pod (volume V, wall area A) is purged with HCl-free gas at constant flow Q. Its wall sorbs HCl linearly and reversibly: at equilibrium, surface density is K times gas concentration C. Gas and wall start in equilibrium at C = C₀. Write c = C/C₀; x = Qt/V is scaled time, and kap = KA/V is wall capacity over gas capacity.

In local equilibrium, c = exp(−x/(1 + kap)), and the total HCl content in units of VC₀ is (1 + kap)·c.

With finite wall exchange velocity k, ep = Q/(kA) is purge flow over wall exchange. Then c = ams·exp(−x/mus) + (1 − ams)·exp(−x/muf), where ams is the slow amplitude. The slow and fast decay times mus and muf, in units of V/Q, are the roots of μ² − Sm·μ + kap·ep = 0, with Sm = 1 + kap + kap·ep.
-/

open Real

namespace PurgingHclFromAPodWith

/-- For the local-equilibrium decay c = exp(−x/(1 + kap)), the derivative of the total HCl content (1 + kap)·c with respect to the scaled time x equals −c, the negative of the scaled outflow. -/
theorem local_equilibrium_decay_satisfies_hcl_balance (x kap : ℝ) (hx : 0 < x) (hkap : 0 < kap) :
    deriv (fun x ↦ (1 + kap) * exp ((-x) / (1 + kap))) x = -exp ((-x) / (1 + kap)) := by
  have hder : HasDerivAt (fun x ↦ (1 + kap) * exp ((-x) / (1 + kap))) _ x :=
    ((hasDerivAt_id' _).fun_neg.div_const (1 + kap)).exp.const_mul (1 + kap)
  rw [hder.deriv]
  field_simp

/-- With slow amplitude ams = mus·(1 − muf)/(mus − muf), the amplitude-weighted sum of the two distinct decay times, ams·mus + (1 − ams)·muf, equals the scaled local-equilibrium decay time 1 + kap for every positive ep. -/
theorem amplitude_weighted_decay_times_sum_to_equilibrium_time (kap ep Sm muf mus ams : ℝ) (hkap : 0 < kap) (hep : 0 < ep) (hne : mus - muf ≠ 0)
    (eSm : Sm = 1 + kap + kap * ep) (emuf : muf = (Sm - √(Sm ^ 2 - 4 * kap * ep)) / 2)
    (emus : mus = (Sm + √(Sm ^ 2 - 4 * kap * ep)) / 2)
    (eams : ams = mus * (1 - muf) / (mus - muf)) :
    ams * mus + (1 - ams) * muf = 1 + kap := by
  subst eams emus emuf eSm
  grind

end PurgingHclFromAPodWith
